import Mathlib

/-!
# Reflection in a binary phase grating for two-colour routing

A half-duty binary phase grating of thickness h has posts of index u in a medium of lower index z. Light of vacuum wavelength λ arrives normally. The field is scalar and paraxial, nothing is absorbed, and each half-period transmits as an independent, laterally infinite layer.

The phase step is p = 2π(u − z)h/λ, and one pass through a post adds the phase δ = 2πuh/λ = pu/(u − z). One face has power reflectance s = ((u − z)/(u + z))². Summing multiple reflections gives the post's reflectance R = 4s sin²δ/((1 − s)² + 4s sin²δ).

A tuned step, with p an even or odd multiple of π, routes light to the zeroth order or to orders ±1, respectively. The power there, the signal, is its reflection-free value times S = 1 − (1/2 + s/4)R.
-/

open Real

namespace ReflectionInABinaryPhaseGrating

/-- At the single-pass phase δ = π/2, the reflectance R of a post equals 4s/(1 + s)², where s is the reflectance of one face. -/
theorem post_reflectance_at_quarter_wave_phase (s : ℝ) (hs : 0 < s) (hne : (1 - s) ^ 2 + 4 * s * (sin (π / 2)) ^ 2 ≠ 0) :
    4 * s * (sin (π / 2)) ^ 2 / ((1 - s) ^ 2 + 4 * s * (sin (π / 2)) ^ 2) = 4 * s / (1 + s) ^ 2 := by
  simp
  ring

/-- When the post's reflectance is R = 4s/(1 + s)², the signal factor S = 1 − (1/2 + s/4)R of a tuned step equals 1/(1 + s)². -/
theorem tuned_signal_factor_at_quarter_wave_reflectance (s : ℝ) (hs : 0 < s) :
    1 - (1 / 2 + s / 4) * 4 * s / (1 + s) ^ 2 = 1 / (1 + s) ^ 2 := by
  field_simp
  ring

/-- At fixed phase step p and surrounding index z, the derivative of the single-pass phase δ = pu/(u − z) with respect to the post index u is −pz/(u − z)². -/
theorem deriv_single_pass_phase_wrt_post_index (p u z : ℝ) (hp : 0 < p) (hu : 0 < u) (hz : 0 < z) (hne : u - z ≠ 0)
    (hne1 : (u - z) ^ 2 ≠ 0) :
    deriv (fun u ↦ p * u / (u - z)) u = (-p) * z / (u - z) ^ 2 := by
  have hder : HasDerivAt (fun u ↦ p * u / (u - z)) _ u :=
    ((hasDerivAt_id' _).const_mul p).fun_div ((hasDerivAt_id' _).sub_const z) hne
  rw [hder.deriv]
  ring

end ReflectionInABinaryPhaseGrating
